import Mathlib

/-!
# Temperature sensitivity of radiation loss and oxide growth on a silicon wafer

A hot silicon wafer radiates from both faces to cold surroundings that return no heat. Its emissivity does not depend on temperature. An oxide grows on it in the linear regime from a bare surface, so at fixed time and oxidant pressure its thickness is proportional to the Arrhenius factor exp(−Es/(ks·Ts)).

Ts is the absolute temperature: in the radiation theorem the fixed reference temperature of the wafer, in the oxide theorem the temperature at which the derivative is taken. y is the deviation of the wafer temperature from the reference Ts, es the total emissivity of each face, ss the Stefan–Boltzmann constant, Es the activation energy of oxide growth and ks the Boltzmann constant.
-/

open Real

namespace TemperatureSensitivityOfRadiationLossAnd

/-- The derivative of the power radiated by both faces per unit wafer area, 2·es·ss·(Ts + y)⁴, with respect to the temperature deviation y is 8·es·ss·Ts³ at y = 0. -/
theorem deriv_two_face_radiation_loss (Ts es ss : ℝ) (hTs : 0 < Ts) (hes : 0 < es) (hss : 0 < ss) :
    deriv (fun y ↦ 2 * es * ss * (Ts + y) ^ 4) 0 = 8 * es * ss * Ts ^ 3 := by
  have hder : HasDerivAt (fun y ↦ 2 * es * ss * (Ts + y) ^ 4) _ 0 :=
    (((hasDerivAt_id' _).const_add Ts).fun_pow 4).const_mul (2 * es * ss)
  rw [hder.deriv]
  ring

/-- The logarithmic derivative of the Arrhenius factor exp(−Es/(ks·Ts)) with respect to the temperature Ts is Es/(ks·Ts²). -/
theorem log_deriv_arrhenius_factor (Ts Es ks : ℝ) (hTs : 0 < Ts) (hEs : 0 < Es) (hks : 0 < ks) :
    deriv (fun Ts ↦ exp ((-Es) / (ks * Ts))) Ts / exp ((-Es) / (ks * Ts)) = Es / (ks * Ts ^ 2) := by
  have hder : HasDerivAt (fun Ts ↦ exp ((-Es) / (ks * Ts))) _ Ts :=
    ((hasDerivAt_const _ (-Es)).fun_div ((hasDerivAt_id' _).const_mul ks) (by positivity)).exp
  rw [hder.deriv]
  field_simp
  ring

end TemperatureSensitivityOfRadiationLossAnd
